import Mathlib

/-!
# Bending of a fin by a stressed sidewall film of finite thickness and stiffness

A long fin of width w, clamped at its root and otherwise free, carries on one sidewall a bonded film of thickness t = eta·w. Both are isotropic and linearly elastic and bend as one slender beam, with plane cross-sections and no strain along the fin's length. The film stress with the fin held straight is s, taken positive (tensile) in the theorems. Ep and Eq = m·Ep are the plane-strain moduli E/(1−ν²) of fin and film. Per unit fin length, Nf is the film force after bending and Bb the sum of both layers' bending stiffnesses about their own midplanes, which lie dm apart. kS is the thin-film curvature, kM the corrected curvature, and Dl the denominator in Nf and kM, with parts Pp and Qq. The energy ratio (the fin's elastic energy over the most the film can release) is m·eta·[(1+m·eta³)² + 3(1+eta)²]/Dl².
-/

open Real

namespace BendingOfAFinByA

/-- The film force Nf = s·t·(1 + m·eta³)/Dl satisfies Nf·[1 + m·eta + 3m·eta·(1 + eta)²/(1 + m·eta³)] = s·t, the equation that combines force and moment balance with the film's Hooke law. -/
theorem film_force_solves_balance_equation (w s m eta Dl t Nf : ℝ) (hw : 0 < w) (hs : 0 < s) (hm : 0 < m) (heta : 0 < eta)
    (eDl : Dl = 1 + 4 * m * eta + 6 * m * eta ^ 2 + 4 * m * eta ^ 3 + m ^ 2 * eta ^ 4)
    (et : t = eta * w) (eNf : Nf = s * t * (1 + m * eta ^ 3) / Dl) :
    Nf * (1 + m * eta + 3 * m * eta * (1 + eta) ^ 2 / (1 + m * eta ^ 3)) = s * t := by
  subst eNf et eDl
  field_simp
  ring

/-- The parts Pp = (1 + m·eta)(1 + m·eta³) and Qq = 3m·eta·(1 + eta)² add up to the denominator Dl = 1 + 4m·eta + 6m·eta² + 4m·eta³ + m²·eta⁴. -/
theorem denominator_parts_sum_to_expanded_form (m eta Dl Pp Qq : ℝ) (hm : 0 < m) (heta : 0 < eta)
    (eDl : Dl = 1 + 4 * m * eta + 6 * m * eta ^ 2 + 4 * m * eta ^ 3 + m ^ 2 * eta ^ 4)
    (ePp : Pp = (1 + m * eta) * (1 + m * eta ^ 3)) (eQq : Qq = 3 * m * eta * (1 + eta) ^ 2) :
    Pp + Qq = Dl := by
  subst eQq ePp eDl
  ring

/-- The moment Nf·dm of the film force, divided by the summed bending stiffness Bb, equals the corrected curvature kM = kS·(1 + eta)/Dl, where kS = 6s·t/(Ep·w²) is the thin-film curvature. -/
theorem moment_over_stiffness_eq_corrected_curvature (Ep w s m eta Eq t Bb Dl Nf dm kS kM : ℝ) (hEp : 0 < Ep) (hw : 0 < w) (hs : 0 < s)
    (hm : 0 < m) (heta : 0 < eta) (eEq : Eq = m * Ep) (et : t = eta * w)
    (eBb : Bb = (Ep * w ^ 3 + Eq * t ^ 3) / 12)
    (eDl : Dl = 1 + 4 * m * eta + 6 * m * eta ^ 2 + 4 * m * eta ^ 3 + m ^ 2 * eta ^ 4)
    (eNf : Nf = s * t * (1 + m * eta ^ 3) / Dl) (edm : dm = (w + t) / 2)
    (ekS : kS = 6 * s * t / (Ep * w ^ 2)) (ekM : kM = kS * (1 + eta) / Dl) :
    Nf * dm / Bb = kM := by
  subst ekM ekS edm eNf eDl eBb et eEq
  field_simp
  ring

/-- Pp² + Qq exceeds the numerator m·eta·[(1 + m·eta³)² + 3(1 + eta)²] of the energy ratio by exactly (1 + m·eta + m²·eta²)(1 + m·eta³)². -/
theorem energy_ratio_numerator_gap (m eta Pp Qq : ℝ) (hm : 0 < m) (heta : 0 < eta)
    (ePp : Pp = (1 + m * eta) * (1 + m * eta ^ 3)) (eQq : Qq = 3 * m * eta * (1 + eta) ^ 2) :
    Pp ^ 2 + Qq - m * eta * ((1 + m * eta ^ 3) ^ 2 + 3 * (1 + eta) ^ 2) = (1 + m * eta + m ^ 2 * eta ^ 2) * (1 + m * eta ^ 3) ^ 2 := by
  subst eQq ePp
  ring

/-- The ratio of the corrected to the thin-film curvature is the product of Nf/(s·t) for the relaxation of the film, 1 + eta for the longer lever arm, and 1/(1 + m·eta³) for the film's own bending stiffness. -/
theorem curvature_ratio_splits_into_three_factors (Ep w s m eta Dl t Nf kS kM : ℝ) (hEp : 0 < Ep) (hw : 0 < w) (hs : 0 < s) (hm : 0 < m)
    (heta : 0 < eta)
    (eDl : Dl = 1 + 4 * m * eta + 6 * m * eta ^ 2 + 4 * m * eta ^ 3 + m ^ 2 * eta ^ 4)
    (et : t = eta * w) (eNf : Nf = s * t * (1 + m * eta ^ 3) / Dl)
    (ekS : kS = 6 * s * t / (Ep * w ^ 2)) (ekM : kM = kS * (1 + eta) / Dl) :
    kM / kS = Nf / (s * t) * (1 + eta) / (1 + m * eta ^ 3) := by
  subst ekM ekS eNf et eDl
  field_simp

/-- The relative error kS/kM − 1 of the thin-film curvature equals eta/(1 + eta) times (4m − 1 + 6m·eta + 4m·eta² + m²·eta³). -/
theorem relative_error_of_thin_film_curvature (Ep w s m eta Dl t kS kM : ℝ) (hEp : 0 < Ep) (hw : 0 < w) (hs : 0 < s) (hm : 0 < m)
    (heta : 0 < eta)
    (eDl : Dl = 1 + 4 * m * eta + 6 * m * eta ^ 2 + 4 * m * eta ^ 3 + m ^ 2 * eta ^ 4)
    (et : t = eta * w) (ekS : kS = 6 * s * t / (Ep * w ^ 2)) (ekM : kM = kS * (1 + eta) / Dl) :
    kS / kM - 1 = eta / (1 + eta) * (4 * m - 1 + 6 * m * eta + 4 * m * eta ^ 2 + m ^ 2 * eta ^ 3) := by
  subst ekM ekS et eDl
  field_simp
  ring

end BendingOfAFinByA
